import Mathlib

/-!
# Triangular Ising antiferromagnet: identities for the free energy, defect density and entropy

Ising spins on a triangular lattice in zero field have couplings J+Δ along one direction and J along the others (J>0 is antiferromagnetic). Put y=4J/(k_BT), u=exp(−y), z=exp(−2Δ/(k_BT)). The Houtappel–Wannier solution, taken as given, yields the log partition function per site φ=(J+Δ)/(k_BT)+½⟨ln P⟩, averaged over angles θ₁, θ₂, where

P = |f|² + z²u² − 2uz[z·cos(θ₁)+cos(θ₂)+cos(θ₁+θ₂)],
f = 1+exp(iθ₁)+z·exp(−iθ₂).

For Δ=0, P=u(3+u)+(1−u)|f|² and muu is μ=u(3+u)/(1−u). Q0 and Q4 are the values of Q=√[(μ+(b−1)²)(μ+(b+1)²)] at b²=0 and b²=4, where b=2cos(θ₁/2). The number of defects (triangles of three parallel spins) per site, n=−2·d(φ−y/4)/dy, involves a complete elliptic integral with parameter m=[16−(Q4−Q0)²]/(4·Q0·Q4). The entropy per site, in units of k_B, is s=φ−y/4+yn/2, with residual value s₀. The low-temperature forms of n, φ−y/4−s₀ and s−s₀ are nlow, plow and slow, with constants kap=√3/(2π) and y0=π/√3−ln(3).
-/

open Real

namespace TriangularIsingAntiferromagnetIdentitiesForThe

/-- For u ≠ 1, μ + 1 equals (1+u)²/(1−u), the closed form of Q0. -/
theorem mu_add_one_closed_form (u Q0 muu : ℝ) (hu : 0 < u) (hne : 1 - u ≠ 0) (eQ0 : Q0 = (1 + u) ^ 2 / (1 - u))
    (emuu : muu = u * (3 + u) / (1 - u)) :
    muu + 1 = Q0 := by
  subst emuu eQ0
  field_simp
  ring

/-- For u ≠ 1, μ + 9 equals (3−u)²/(1−u). -/
theorem mu_add_nine_closed_form (u muu : ℝ) (hu : 0 < u) (hne : 1 - u ≠ 0) (emuu : muu = u * (3 + u) / (1 - u)) :
    muu + 9 = (3 - u) ^ 2 / (1 - u) := by
  subst emuu
  field_simp
  ring

/-- For u ≠ 1, the derivative of μ = u(3+u)/(1−u) with respect to u is (1+u)(3−u)/(1−u)². -/
theorem deriv_mu_wrt_u (u : ℝ) (hu : 0 < u) (hne : 1 - u ≠ 0) (hne1 : (1 - u) ^ 2 ≠ 0) :
    deriv (fun u ↦ u * (3 + u) / (1 - u)) u = (1 + u) * (3 - u) / (1 - u) ^ 2 := by
  have hder : HasDerivAt (fun u ↦ u * (3 + u) / (1 - u)) _ u :=
    ((hasDerivAt_id' _).fun_mul ((hasDerivAt_id' _).const_add 3)).fun_div ((hasDerivAt_id' _).const_sub 1) hne
  rw [hder.deriv]
  ring

/-- With Q0 = (1+u)²/(1−u), Q4 = (1+u)(3−u)/(1−u) and nonzero denominators, the elliptic parameter satisfies 1 − m = 16u/[(1+u)³(3−u)]. -/
theorem one_sub_elliptic_parameter_closed_form (u Q0 Q4 : ℝ) (hu : 0 < u) (hne : 1 - u ≠ 0) (hne1 : 4 * Q0 * Q4 ≠ 0)
    (hne2 : (1 + u) ^ 3 * (3 - u) ≠ 0) (eQ0 : Q0 = (1 + u) ^ 2 / (1 - u))
    (eQ4 : Q4 = (1 + u) * (3 - u) / (1 - u)) :
    1 - (16 - (Q4 - Q0) ^ 2) / (4 * Q0 * Q4) = 16 * u / ((1 + u) ^ 3 * (3 - u)) := by
  subst eQ4 eQ0
  grind

/-- The derivative with respect to y of the low-temperature term kap·(y+1−y0)·exp(−y) of φ, multiplied by −2, equals the low-temperature defect density nlow = 2·kap·(y−y0)·exp(−y). -/
theorem low_temperature_defect_density_from_free_energy (y kap y0 nlow : ℝ) (hy : 0 < y) (ekap : kap = √3 / (2 * π)) (ey0 : y0 = π / √3 - log 3)
    (enlow : nlow = 2 * kap * (y - y0) * exp (-y)) :
    (-2) * deriv (fun y ↦ √3 / (2 * π) * (y + 1 - (π / √3 - log 3)) * exp (-y)) y = nlow := by
  subst enlow ey0 ekap
  have hder : HasDerivAt (fun y ↦ √3 / (2 * π) * (y + 1 - (π / √3 - log 3)) * exp (-y)) _ y :=
    ((((hasDerivAt_id' _).add_const 1).sub_const (π / √3 - log 3)).const_mul (√3 / (2 * π))).fun_mul (hasDerivAt_id' _).fun_neg.exp
  rw [hder.deriv]
  ring

/-- For the low-temperature forms plow = kap·(y+1−y0)·exp(−y) and nlow = 2·kap·(y−y0)·exp(−y), the excess entropy plow + y·nlow/2 equals slow = kap·[y² + (1−y0)(y+1)]·exp(−y). -/
theorem low_temperature_excess_entropy (y kap y0 nlow plow slow : ℝ) (hy : 0 < y) (ekap : kap = √3 / (2 * π))
    (ey0 : y0 = π / √3 - log 3) (enlow : nlow = 2 * kap * (y - y0) * exp (-y))
    (eplow : plow = kap * (y + 1 - y0) * exp (-y))
    (eslow : slow = kap * (y ^ 2 + (1 - y0) * (y + 1)) * exp (-y)) :
    plow + y * nlow / 2 = slow := by
  subst eslow eplow enlow ey0 ekap
  ring

end TriangularIsingAntiferromagnetIdentitiesForThe
